import Mathlib

/-!
# Energy of a dislocation half-loop that creates or removes a surface step

A semicircular glide loop of radius R, centred on the free surface of an isotropic solid, is modelled by the energy E = Ks·R·ln(αR/bs) − π·ts·bs·R²/2 + 2gR. Here Ks is the self-energy coefficient, α the core parameter, bs the Burgers vector length, ts the uniform resolved shear stress, and g = ±gp for creating or removing a step of energy gp per length.

Define ℓ = Ks/(π·ts·bs), s = 2g/Ks, L = ln(αℓ/bs) + s, and the reduced radius xs = R/ℓ. The following relations are taken as given. The reduced energy is E/(Ks·ℓ) = xs(L + ln xs) − xs²/2, with stationary points at xs − 1 − ln xs = L. For strong step creation (s → ∞), the barrier from well to peak has the leading term Ks·ℓ·s²/2. In the theorems, log is the natural logarithm.
-/

open Real

namespace EnergyOfADislocationHalfLoop

/-- With the stationarity condition L = xs − 1 − ln xs substituted, the reduced energy xs(L + ln xs) − xs²/2 equals xs²/2 − xs. -/
theorem reduced_energy_at_stationary_point (xs : ℝ) (hxs : 0 < xs) :
    xs * (xs - 1 - log xs + log xs) - xs ^ 2 / 2 = xs ^ 2 / 2 - xs := by
  ring

/-- For a positive reduced radius xs ≠ 1, the reciprocal of the derivative of L = xs − 1 − ln xs with respect to xs equals xs/(xs − 1). -/
theorem reciprocal_slope_of_stationarity_relation (xs : ℝ) (hxs : 0 < xs) (hne : deriv (fun xs ↦ xs - 1 - log xs) xs ≠ 0)
    (hne1 : xs - 1 ≠ 0) :
    1 / deriv (fun xs ↦ xs - 1 - log xs) xs = xs / (xs - 1) := by
  have hder : HasDerivAt (fun xs ↦ xs - 1 - log xs) _ xs :=
    ((hasDerivAt_id' _).sub_const 1).fun_sub ((hasDerivAt_id' _).log (by positivity))
  rw [hder.deriv]
  field_simp

/-- The leading barrier term for strong step creation, Ks·ℓ·s²/2 with s = 2·gp/Ks, equals 2·gp²/(π·ts·bs), which does not contain Ks. -/
theorem strong_step_leading_barrier_independent_of_self_energy_coefficient (Ks bs ts gp : ℝ) (hKs : 0 < Ks) (hbs : 0 < bs) (hts : 0 < ts) (hgp : 0 < gp) :
    Ks ^ 2 / (π * ts * bs) * (2 * gp / Ks) ^ 2 / 2 = 2 * gp ^ 2 / (π * ts * bs) := by
  field_simp

/-- At the radius R = 2·gp/(π·ts·bs), the step energy 2·gp·R minus the work of the stress π·ts·bs·R²/2 equals 2·gp²/(π·ts·bs). -/
theorem step_energy_minus_work_equals_leading_barrier_term (bs ts gp : ℝ) (hbs : 0 < bs) (hts : 0 < ts) (hgp : 0 < gp) :
    2 * gp * (2 * gp / (π * ts * bs)) - π * ts * bs * (2 * gp / (π * ts * bs)) ^ 2 / 2 = 2 * gp ^ 2 / (π * ts * bs) := by
  field_simp
  ring

end EnergyOfADislocationHalfLoop
